import Mathlib

/-!
# Carrier-generation threshold with saturable trap recombination

In an amorphous chalcogenide layer, free carriers of uniform density n are generated thermally at rate g₀ and by the field F at rate a(F)·n. Traps of density Nt capture them with coefficient cc; trapped carriers recombine with rate constant r, without re-emission. Trap occupation follows n instantly, so capture balances recombination.

In the first theorem x is the density n itself. In the second, x = n/nₛ, with nₛ = r/cc. With 1/τ = cc·Nt, the scaled thermal generation rate is g = g₀τ/nₛ and the scaled field-generation coefficient is A = a(F)·τ. Then τ·dx/dt = g + A·x − x/(1 + x), and steady states satisfy A = 1/(1 + x) − g/x. Finally s = √g. For s < 1 the scaled steady density is s²/(1 − s²) at zero field and s/(1 − s) at the threshold field, above which none exists.
-/

open Real

namespace CarrierGenerationThresholdWithSaturableTrap

/-- At carrier density x, with the density of occupied traps equal to cc·x·Nt/(r + cc·x), the rate of capture by the empty traps equals the saturable rate cc·Nt·x/(1 + cc·x/r). -/
theorem capture_rate_eq_saturable_recombination_rate (x cc r Nt : ℝ) (hx : 0 < x) (hcc : 0 < cc) (hr : 0 < r) (hNt : 0 < Nt) :
    cc * x * (Nt - cc * x * Nt / (r + cc * x)) = cc * Nt * x / (1 + cc * x / r) := by
  field_simp
  ring

/-- For positive x, A and g, the scaled net generation rate multiplied by 1 + x equals the square (√A·x − √g)² plus a term linear in x with coefficient (√A + √g)² − 1. -/
theorem net_generation_rate_as_square_plus_linear_term (x A g : ℝ) (hx : 0 < x) (hA : 0 < A) (hg : 0 < g) :
    (g + A * x - x / (1 + x)) * (1 + x) = (√A * x - √g) ^ 2 + ((√A + √g) ^ 2 - 1) * x := by
  grind

/-- At the scaled threshold density x = s/(1 − s), the steady-state expression 1/(1 + x) − s²/x for the scaled field-generation coefficient equals (1 − s)². -/
theorem field_generation_coefficient_at_threshold_density (s : ℝ) (hs : 0 < s) (hne : 1 + s / (1 - s) ≠ 0) (hne1 : 1 - s ≠ 0)
    (hne2 : s / (1 - s) ≠ 0) :
    1 / (1 + s / (1 - s)) - s ^ 2 / (s / (1 - s)) = (1 - s) ^ 2 := by
  field_simp
  ring

/-- The ratio of the scaled threshold density s/(1 − s) to the scaled zero-field density s²/(1 − s²) is 1 + 1/s. -/
theorem ratio_of_threshold_density_to_zero_field_density (s : ℝ) (hs : 0 < s) (hne : s ^ 2 / (1 - s ^ 2) ≠ 0) (hne1 : 1 - s ≠ 0)
    (hne2 : 1 - s ^ 2 ≠ 0) :
    s / (1 - s) / (s ^ 2 / (1 - s ^ 2)) = 1 + 1 / s := by
  field_simp
  ring

end CarrierGenerationThresholdWithSaturableTrap
